import Mathlib

/-!
# Vibrational polarisability in the double-harmonic model: mode relaxation, band shape and refractivity

A neutral molecule in a uniform electric field has harmonic vibrations, and its dipole moment and (hyper)polarisabilities are linear in the normal coordinates. For one mode, q is the mass-weighted normal coordinate, w the angular frequency and s the coordinate-independent force exerted by a static field, so the potential energy is w²q²/2 − sq.

For a dilute gas of randomly oriented nonpolar molecules responding linearly to light, u is the light's angular frequency and g the mode's damping rate. The mode's absorption cross-section is proportional to the band shape gu²/((w² − u²)² + g²u²).

In the refractivity theorem, w and u are instead the wavenumbers of the mode and the light. Outside the bands, with damping sent to zero, the mode's contribution to the molar refractivity is its static contribution times the dispersion factor w²/(w² − u²).
-/

open Real

namespace VibrationalPolarisabilityInTheDoubleHarmonic

/-- For positive frequency w and positive force s, the mode's potential energy w²q²/2 − sq equals a harmonic potential of the same frequency, centred at q = s/w² and lowered by s²/(2w²). -/
theorem mode_potential_completed_square (q w s : ℝ) (hw : 0 < w) (hs : 0 < s) :
    w ^ 2 * q ^ 2 / 2 - s * q = w ^ 2 * (q - s / w ^ 2) ^ 2 / 2 - s ^ 2 / (2 * w ^ 2) := by
  field_simp
  ring

/-- For positive w, g and u, the absorption band shape gu²/((w² − u²)² + g²u²) equals the Lorentzian g/((u − w²/u)² + g²) in the detuning variable u − w²/u. -/
theorem band_shape_eq_lorentzian_in_detuning (w g u : ℝ) (hw : 0 < w) (hg : 0 < g) (hu : 0 < u)
    (hne : (w ^ 2 - u ^ 2) ^ 2 + g ^ 2 * u ^ 2 ≠ 0) (hne1 : (u - w ^ 2 / u) ^ 2 + g ^ 2 ≠ 0) :
    g * u ^ 2 / ((w ^ 2 - u ^ 2) ^ 2 + g ^ 2 * u ^ 2) = g / ((u - w ^ 2 / u) ^ 2 + g ^ 2) := by
  field_simp
  ring

/-- For positive wavenumbers u ≠ w, the static value 1 of a mode's dispersion factor in the refractivity, minus its value w²/(w² − u²) at the light's wavenumber u, equals u²/(u² − w²). -/
theorem static_minus_optical_dispersion_factor (w u : ℝ) (hw : 0 < w) (hu : 0 < u) (hne : w ^ 2 - u ^ 2 ≠ 0) (hne1 : u ^ 2 - w ^ 2 ≠ 0) :
    1 - w ^ 2 / (w ^ 2 - u ^ 2) = u ^ 2 / (u ^ 2 - w ^ 2) := by
  field_simp
  ring

end VibrationalPolarisabilityInTheDoubleHarmonic
